import Mathlib

/-!
# Thermal harmonic oscillator: stationary path, Wigner function and effective temperature

A harmonic oscillator of mass ms and angular frequency om is in the canonical state at temperature T. With β = 1/(k_BT) and hb = ħ, define s = β·hb·om, u = s/2 and the length ell = √(hb/(ms·om)). In the path integral for the thermal kernel, the stationary path runs from position xb at v = 0 to position xa at v = s, where v is om times imaginary time. Its Euclidean action divided by hb is Φ. Hc is the classical energy at position x and momentum p, Wig is the Wigner function there, and kTe is Boltzmann's constant times the effective temperature. In the partition function Z = 1/(2 sinh(v·hb·om/2)), v instead denotes β. The expressions for the path, Φ, Wig and Z are taken as given.
-/

open Real

namespace ThermalHarmonicOscillatorStationaryPathWigner

/-- The stationary path (xb·sinh(s − v) + xa·sinh v)/sinh s has the slope (xa·cosh s − xb)/sinh s with respect to v at its end, v = s. -/
theorem stationary_path_slope_at_end (xa xb s : ℝ) (hs : 0 < s) :
    deriv (fun v ↦ (xb * sinh (s - v) + xa * sinh v) / sinh s) s = (xa * cosh s - xb) / sinh s := by
  have hder : HasDerivAt (fun v ↦ (xb * sinh (s - v) + xa * sinh v) / sinh s) _ s :=
    ((((hasDerivAt_id' _).const_sub s).sinh.const_mul xb).fun_add ((hasDerivAt_id' _).sinh.const_mul xa)).div_const (sinh s)
  rw [hder.deriv]
  simp
  ring

/-- The stationary path has the slope (xa − xb·cosh s)/sinh s with respect to v at its start, v = 0. -/
theorem stationary_path_slope_at_start (xa xb s : ℝ) (hs : 0 < s) :
    deriv (fun v ↦ (xb * sinh (s - v) + xa * sinh v) / sinh s) 0 = (xa - xb * cosh s) / sinh s := by
  have hder : HasDerivAt (fun v ↦ (xb * sinh (s - v) + xa * sinh v) / sinh s) _ 0 :=
    ((((hasDerivAt_id' _).const_sub s).sinh.const_mul xb).fun_add ((hasDerivAt_id' _).sinh.const_mul xa)).div_const (sinh s)
  rw [hder.deriv]
  simp
  ring

/-- The dimensionless action Φ = ((xa² + xb²)·cosh s − 2·xa·xb)/(2·ell²·sinh s) has the derivative (xa·cosh s − xb)/(ell²·sinh s) with respect to the end point xa. -/
theorem stationary_action_derivative_in_end_point (xa xb s ell : ℝ) (hs : 0 < s) (hell : 0 < ell) :
    deriv (fun xa ↦ ((xa ^ 2 + xb ^ 2) * cosh s - 2 * xa * xb) / (2 * ell ^ 2 * sinh s)) xa = (xa * cosh s - xb) / (ell ^ 2 * sinh s) := by
  have hder : HasDerivAt (fun xa ↦ ((xa ^ 2 + xb ^ 2) * cosh s - 2 * xa * xb) / (2 * ell ^ 2 * sinh s)) _ xa :=
    (((((hasDerivAt_id' _).fun_pow 2).add_const (xb ^ 2)).mul_const (cosh s)).fun_sub (((hasDerivAt_id' _).const_mul 2).mul_const xb)).div_const (2 * ell ^ 2 * sinh s)
  rw [hder.deriv]
  ring

/-- The Wigner function Wig = tanh u/(π·hb) · exp(−2·tanh u·Hc/(hb·om)) equals the classical Boltzmann distribution om/(2π·kTe) · exp(−Hc/kTe) with kTe = hb·om/(2 tanh u). -/
theorem wigner_function_eq_boltzmann_at_effective_temperature (x p u hb ms om Hc Wig kTe : ℝ) (hu : 0 < u) (hhb : 0 < hb) (hms : 0 < ms) (hom : 0 < om)
    (eHc : Hc = p ^ 2 / (2 * ms) + ms * om ^ 2 * x ^ 2 / 2)
    (eWig : Wig = tanh u / (π * hb) * exp ((-2) * tanh u * Hc / (hb * om)))
    (ekTe : kTe = hb * om / (2 * tanh u)) :
    om / (2 * π * kTe) * exp ((-Hc) / kTe) = Wig := by
  subst ekTe eWig eHc
  field_simp

/-- For Z = 1/(2 sinh(v·hb·om/2)), the mean energy −d(ln Z)/dv at inverse temperature v = β equals hb·om/(2 tanh(v·hb·om/2)). -/
theorem mean_energy_from_partition_function (hb om v : ℝ) (hhb : 0 < hb) (hom : 0 < om) (hv : 0 < v) :
    -deriv (fun v ↦ log (1 / (2 * sinh (v * hb * om / 2)))) v = hb * om / (2 * tanh (v * hb * om / 2)) := by
  have hder : HasDerivAt (fun v ↦ log (1 / (2 * sinh (v * hb * om / 2)))) _ v :=
    ((hasDerivAt_const _ 1).fun_div (((((hasDerivAt_id' _).mul_const hb).mul_const om).div_const 2).sinh.const_mul 2) (by positivity)).log (by positivity)
  rw [hder.deriv]
  simp only [Real.sinh_eq, Real.cosh_eq, Real.tanh_eq_sinh_div_cosh]
  field_simp
  ring

end ThermalHarmonicOscillatorStationaryPathWigner
